import Mathlib

/-!
# Desorption through a mobile precursor

Molecules chemisorbed on a surface desorb through a mobile precursor. The fraction of occupied chemisorption sites is th. A chemisorbed molecule enters the precursor with rate constant kp and vacates its site. A precursor molecule desorbs with rate constant kd or rechemisorbs with rate constant ka · (1 − th), as it samples filled and empty sites evenly. The ratio ka/kd is written kr. The rate constants do not depend on coverage, precursor molecules do not interact, and no molecule returns from the gas. With the precursor population steady, there are kp · th / (kd + ka · (1 − th)) precursor molecules per chemisorption site, and the desorption rate per site is kp · th / (1 + kr · (1 − th)).
-/

open Real

namespace DesorptionThroughAMobilePrecursor

/-- The derivative of the steady precursor population per site with respect to the coverage th is kp · (kd + ka) / (kd + ka · (1 − th))². -/
theorem deriv_steady_precursor_population_wrt_coverage (kp kd ka th : ℝ) (hkp : 0 < kp) (hkd : 0 < kd) (hka : 0 < ka) (hth : 0 < th)
    (hne : kd + ka * (1 - th) ≠ 0) (hne1 : (kd + ka * (1 - th)) ^ 2 ≠ 0) :
    deriv (fun th ↦ kp * th / (kd + ka * (1 - th))) th = kp * (kd + ka) / (kd + ka * (1 - th)) ^ 2 := by
  have hder : HasDerivAt (fun th ↦ kp * th / (kd + ka * (1 - th))) _ th :=
    ((hasDerivAt_id' _).const_mul kp).fun_div ((((hasDerivAt_id' _).const_sub 1).const_mul ka).const_add kd) hne
  rw [hder.deriv]
  ring

/-- The apparent order of desorption, which is th times the derivative of the logarithm of the desorption rate with respect to th, equals (1 + kr) / (1 + kr · (1 − th)). -/
theorem apparent_desorption_order_eq (kp kr th : ℝ) (hkp : 0 < kp) (hkr : 0 < kr) (hth : 0 < th) (hne : 1 + kr * (1 - th) ≠ 0) :
    th * deriv (fun th ↦ log (kp * th / (1 + kr * (1 - th)))) th = (1 + kr) / (1 + kr * (1 - th)) := by
  have hder : HasDerivAt (fun th ↦ log (kp * th / (1 + kr * (1 - th)))) _ th :=
    (((hasDerivAt_id' _).const_mul kp).fun_div ((((hasDerivAt_id' _).const_sub 1).const_mul kr).const_add 1) hne).log (by positivity)
  rw [hder.deriv]
  field_simp
  ring

end DesorptionThroughAMobilePrecursor
